import Mathlib

/-!
# Spaces and their variances in self-aligned quadruple patterning

Mandrels at fixed pitch P0 receive first spacers, which receive second spacers; only the latter remain as lines. Sidewalls are vertical and widths uniform across each wafer. The mandrel, first-spacer and second-spacer widths xm, x1, x2 have nominal values m0, p0, q0, independent wafer-to-wafer errors a·u, b·v, d·z (positive scales a, b, d), and variances Um = a²/3, U1 = b²/3, U2 = d²/3.

Measured from a mandrel's centre, its right-hand lines span [edge1, edge2] and [edge3, edge4]; the left-hand lines mirror them. As is the space where a first spacer stood, Cs the core space where the mandrel stood, Gs the gap between neighbouring mandrels' lines, and Ds = Cs − Gs.

The factor lam multiplies the first spacer's standard deviation. A correction with gain k adds −k times the mandrel error to the first-spacer width, leaving an independent residual of variance U1. Variance and covariance expressions are taken as given.
-/

open Real

namespace SpacesAndTheirVariancesInSelf

/-- The space between the two lines formed on one first spacer equals the width of that spacer. -/
theorem spacer_space_eq_first_spacer_width (m0 p0 a b u v xm edge2 x1 edge3 As : ℝ) (hm0 : 0 < m0) (hp0 : 0 < p0) (ha : 0 < a)
    (hb : 0 < b) (exm : xm = m0 + a * u) (eedge2 : edge2 = xm / 2) (ex1 : x1 = p0 + b * v)
    (eedge3 : edge3 = xm / 2 + x1) (eAs : As = edge3 - edge2) :
    As = x1 := by
  subst eAs eedge3 ex1 eedge2 exm
  ring

/-- The core space equals the mandrel width minus twice the second-spacer width. -/
theorem core_space_eq_mandrel_sub_two_second_spacers (m0 q0 a d u z x2 xm edge1 Cs : ℝ) (hm0 : 0 < m0) (hq0 : 0 < q0) (ha : 0 < a)
    (hd : 0 < d) (ex2 : x2 = q0 + d * z) (exm : xm = m0 + a * u)
    (eedge1 : edge1 = xm / 2 - x2) (eCs : Cs = edge1 - (-edge1)) :
    Cs = xm - 2 * x2 := by
  subst eCs eedge1 exm ex2
  ring

/-- The gap space equals the pitch minus the mandrel width, twice the first-spacer width and twice the second-spacer width. -/
theorem gap_space_eq_pitch_sub_mandrel_and_spacers (P0 m0 p0 q0 a b d u v z x1 x2 xm edge4 Gs : ℝ) (hP0 : 0 < P0) (hm0 : 0 < m0)
    (hp0 : 0 < p0) (hq0 : 0 < q0) (ha : 0 < a) (hb : 0 < b) (hd : 0 < d)
    (ex1 : x1 = p0 + b * v) (ex2 : x2 = q0 + d * z) (exm : xm = m0 + a * u)
    (eedge4 : edge4 = xm / 2 + x1 + x2) (eGs : Gs = P0 - edge4 - edge4) :
    Gs = P0 - xm - 2 * x1 - 2 * x2 := by
  subst eGs eedge4 exm ex2 ex1
  ring

/-- The core space minus the gap space equals twice the mandrel width plus twice the first-spacer width minus the pitch. The second-spacer width cancels. -/
theorem second_spacer_cancels_from_core_gap_difference (P0 m0 p0 q0 a b d u v z x2 xm edge1 Cs x1 edge4 Gs Ds : ℝ) (hP0 : 0 < P0) (hm0 : 0 < m0)
    (hp0 : 0 < p0) (hq0 : 0 < q0) (ha : 0 < a) (hb : 0 < b) (hd : 0 < d)
    (ex2 : x2 = q0 + d * z) (exm : xm = m0 + a * u) (eedge1 : edge1 = xm / 2 - x2)
    (eCs : Cs = edge1 - (-edge1)) (ex1 : x1 = p0 + b * v) (eedge4 : edge4 = xm / 2 + x1 + x2)
    (eGs : Gs = P0 - edge4 - edge4) (eDs : Ds = Cs - Gs) :
    Ds = 2 * xm + 2 * x1 - P0 := by
  subst eDs eGs eedge4 ex1 eCs eedge1 exm ex2
  ring

/-- The core variance Um + 4·U2 plus the gap variance Um + 4·U1 + 4·U2, minus twice their covariance 4·U2 − Um, equals 4·(Um + U1). This expression for the variance of the core-gap difference does not contain the second-spacer variance. -/
theorem second_spacer_cancels_from_difference_variance (a b d U1 U2 Um : ℝ) (ha : 0 < a) (hb : 0 < b) (hd : 0 < d) (eU1 : U1 = b ^ 2 / 3)
    (eU2 : U2 = d ^ 2 / 3) (eUm : Um = a ^ 2 / 3) :
    Um + 4 * U2 + (Um + 4 * U1 + 4 * U2) - 2 * (4 * U2 - Um) = 4 * (Um + U1) := by
  subst eUm eU2 eU1
  ring

/-- Multiplying the first-spacer term of the gap variance by lam² multiplies the gap variance by 1 + (lam² − 1)·w, where w = 4·U1/(Um + 4·U1 + 4·U2) is the first spacer's share of the original gap variance. -/
theorem gap_variance_ratio_under_first_spacer_scaling (a b d lam U1 U2 Um : ℝ) (ha : 0 < a) (hb : 0 < b) (hd : 0 < d) (hlam : 0 < lam)
    (eU1 : U1 = b ^ 2 / 3) (eU2 : U2 = d ^ 2 / 3) (eUm : Um = a ^ 2 / 3) :
    (Um + 4 * lam ^ 2 * U1 + 4 * U2) / (Um + 4 * U1 + 4 * U2) = 1 + (lam ^ 2 - 1) * 4 * U1 / (Um + 4 * U1 + 4 * U2) := by
  subst eUm eU2 eU1
  field_simp
  ring

/-- With correction gain k, twice the spacer-space variance k²·Um + U1, the core variance Um + 4·U2 and the gap variance (1 − 2k)²·Um + 4·U1 + 4·U2 add up to (4/3 + 6·(k − 1/3)²)·Um + 6·U1 + 8·U2. -/
theorem summed_space_variances_as_completed_square_in_gain (a b d k U1 U2 Um : ℝ) (ha : 0 < a) (hb : 0 < b) (hd : 0 < d) (eU1 : U1 = b ^ 2 / 3)
    (eU2 : U2 = d ^ 2 / 3) (eUm : Um = a ^ 2 / 3) :
    2 * (k ^ 2 * Um + U1) + (Um + 4 * U2) + ((1 - 2 * k) ^ 2 * Um + 4 * U1 + 4 * U2) = (4 / 3 + 6 * (k - 1 / 3) ^ 2) * Um + 6 * U1 + 8 * U2 := by
  subst eUm eU2 eU1
  ring

end SpacesAndTheirVariancesInSelf
